import Mathlib

/-!
# Thermal resistance of a lined copper via in silicon for different ways of feeding the heat

A steady heat current QQ crosses one cell of a silicon die of thickness LL, containing a copper via whose liner conducts only radially. Conductivities are constant; each conductor has one temperature per depth x. A1 and A2 are conductivity times cross-section for via and silicon; As = A1+A2, fs = A1/As. The exchange length ss obeys 1/ss² = G(1/A1+1/A2), G being liner conductance per length; us = LL/(2·ss).

Tbar = −QQ·x/As is the weighted mean temperature. With θ the silicon-minus-via temperature difference, via and silicon have temperatures Tbar−(1−fs)·θ and Tbar+fs·θ. When a fraction ff of QQ passes through the via's ends, θ and these temperatures are thf, T1f, T2f; the resistance R(ff) is the end-to-end drop of Twt = ff·T1f+(1−ff)·T2f divided by QQ. Rws is the resistance for insulated via ends; pads bonded to both conductors instead give LL/As.
-/

open Real

namespace ThermalResistanceOfALinedCopper

/-- For the temperature profile of a via with insulated ends, the axial heat current in the silicon at x = 0 is the full current QQ. -/
theorem insulated_ends_silicon_carries_all_heat_at_entry (A1 A2 ss LL QQ : ℝ) (hA1 : 0 < A1) (hA2 : 0 < A2) (hss : 0 < ss) (hLL : 0 < LL)
    (hQQ : 0 < QQ) :
    (-A2) * deriv (fun x ↦ (-QQ) * x / (A1 + A2) + A1 / (A1 + A2) * ((-(QQ * ss / A2)) * sinh ((x - LL / 2) / ss) / cosh (LL / (2 * ss)))) 0 = QQ := by
  have hder : HasDerivAt (fun x ↦ (-QQ) * x / (A1 + A2) + A1 / (A1 + A2) * ((-(QQ * ss / A2)) * sinh ((x - LL / 2) / ss) / cosh (LL / (2 * ss)))) _ 0 :=
    (((hasDerivAt_id' _).const_mul (-QQ)).div_const (A1 + A2)).fun_add ((((((hasDerivAt_id' _).sub_const (LL / 2)).div_const ss).sinh.const_mul (-(QQ * ss / A2))).div_const (cosh (LL / (2 * ss)))).const_mul (A1 / (A1 + A2)))
  rw [hder.deriv]
  simp only [Real.sinh_eq, Real.cosh_eq, Real.tanh_eq_sinh_div_cosh]
  field_simp
  ring

/-- For the temperature profile of a via with insulated ends, the axial heat current in the silicon at x = LL is the full current QQ. -/
theorem insulated_ends_silicon_carries_all_heat_at_exit (A1 A2 ss LL QQ : ℝ) (hA1 : 0 < A1) (hA2 : 0 < A2) (hss : 0 < ss) (hLL : 0 < LL)
    (hQQ : 0 < QQ) :
    (-A2) * deriv (fun x ↦ (-QQ) * x / (A1 + A2) + A1 / (A1 + A2) * ((-(QQ * ss / A2)) * sinh ((x - LL / 2) / ss) / cosh (LL / (2 * ss)))) LL = QQ := by
  have hder : HasDerivAt (fun x ↦ (-QQ) * x / (A1 + A2) + A1 / (A1 + A2) * ((-(QQ * ss / A2)) * sinh ((x - LL / 2) / ss) / cosh (LL / (2 * ss)))) _ LL :=
    (((hasDerivAt_id' _).const_mul (-QQ)).div_const (A1 + A2)).fun_add ((((((hasDerivAt_id' _).sub_const (LL / 2)).div_const ss).sinh.const_mul (-(QQ * ss / A2))).div_const (cosh (LL / (2 * ss)))).const_mul (A1 / (A1 + A2)))
  rw [hder.deriv]
  field_simp
  ring

/-- For the temperature profiles with insulated via ends, the axial heat currents in via and silicon add up to QQ at every depth x > 0. -/
theorem insulated_ends_axial_currents_sum_to_total (x A1 A2 ss LL QQ : ℝ) (hx : 0 < x) (hA1 : 0 < A1) (hA2 : 0 < A2) (hss : 0 < ss)
    (hLL : 0 < LL) (hQQ : 0 < QQ) :
    (-A1) * deriv (fun x ↦ (-QQ) * x / (A1 + A2) - (1 - A1 / (A1 + A2)) * ((-(QQ * ss / A2)) * sinh ((x - LL / 2) / ss) / cosh (LL / (2 * ss)))) x - A2 * deriv (fun x ↦ (-QQ) * x / (A1 + A2) + A1 / (A1 + A2) * ((-(QQ * ss / A2)) * sinh ((x - LL / 2) / ss) / cosh (LL / (2 * ss)))) x = QQ := by
  have hder1 : HasDerivAt (fun x ↦ (-QQ) * x / (A1 + A2) - (1 - A1 / (A1 + A2)) * ((-(QQ * ss / A2)) * sinh ((x - LL / 2) / ss) / cosh (LL / (2 * ss)))) _ x :=
    (((hasDerivAt_id' _).const_mul (-QQ)).div_const (A1 + A2)).fun_sub ((((((hasDerivAt_id' _).sub_const (LL / 2)).div_const ss).sinh.const_mul (-(QQ * ss / A2))).div_const (cosh (LL / (2 * ss)))).const_mul (1 - A1 / (A1 + A2)))
  have hder2 : HasDerivAt (fun x ↦ (-QQ) * x / (A1 + A2) + A1 / (A1 + A2) * ((-(QQ * ss / A2)) * sinh ((x - LL / 2) / ss) / cosh (LL / (2 * ss)))) _ x :=
    (((hasDerivAt_id' _).const_mul (-QQ)).div_const (A1 + A2)).fun_add ((((((hasDerivAt_id' _).sub_const (LL / 2)).div_const ss).sinh.const_mul (-(QQ * ss / A2))).div_const (cosh (LL / (2 * ss)))).const_mul (A1 / (A1 + A2)))
  rw [hder1.deriv, hder2.deriv]
  field_simp
  ring

/-- With insulated via ends, the silicon temperature drops from x = 0 to x = LL by QQ·Rws, where Rws = LL/As + 2·ss·A1·tanh(us)/(A2·As). -/
theorem insulated_ends_silicon_temperature_drop (A1 A2 ss LL QQ As us Rws : ℝ) (hA1 : 0 < A1) (hA2 : 0 < A2) (hss : 0 < ss)
    (hLL : 0 < LL) (hQQ : 0 < QQ) (eAs : As = A1 + A2) (eus : us = LL / (2 * ss))
    (eRws : Rws = LL / As + 2 * ss * A1 * tanh us / (A2 * As)) :
    (-QQ) * 0 / (A1 + A2) + A1 / (A1 + A2) * ((-(QQ * ss / A2)) * sinh ((0 - LL / 2) / ss) / cosh (LL / (2 * ss))) - ((-QQ) * LL / (A1 + A2) + A1 / (A1 + A2) * ((-(QQ * ss / A2)) * sinh ((LL - LL / 2) / ss) / cosh (LL / (2 * ss)))) = QQ * Rws := by
  subst eRws eus eAs
  simp only [Real.sinh_eq, Real.cosh_eq, Real.tanh_eq_sinh_div_cosh]
  field_simp
  ring

/-- With insulated via ends, the silicon at x = 0 is warmer than the via by QQ·ss·tanh(us)/A2. -/
theorem insulated_ends_temperature_difference_at_entry (A2 ss LL QQ us : ℝ) (hA2 : 0 < A2) (hss : 0 < ss) (hLL : 0 < LL) (hQQ : 0 < QQ)
    (eus : us = LL / (2 * ss)) :
    (-(QQ * ss / A2)) * sinh ((0 - LL / 2) / ss) / cosh (LL / (2 * ss)) = QQ * ss * tanh us / A2 := by
  subst eus
  simp only [Real.sinh_eq, Real.cosh_eq, Real.tanh_eq_sinh_div_cosh]
  field_simp
  ring

/-- With insulated via ends, the excess of Rws over the parallel resistance LL/As equals 2·fs·θ(0)/QQ, where θ(0) is the silicon-minus-via temperature difference at x = 0. -/
theorem insulated_ends_excess_resistance_from_entry_difference (A1 A2 ss LL QQ As us Rws fs : ℝ) (hA1 : 0 < A1) (hA2 : 0 < A2) (hss : 0 < ss)
    (hLL : 0 < LL) (hQQ : 0 < QQ) (eAs : As = A1 + A2) (eus : us = LL / (2 * ss))
    (eRws : Rws = LL / As + 2 * ss * A1 * tanh us / (A2 * As)) (efs : fs = A1 / As) :
    2 * fs * ((-(QQ * ss / A2)) * sinh ((0 - LL / 2) / ss) / cosh (LL / (2 * ss))) / QQ = Rws - LL / As := by
  subst efs eRws eus eAs
  simp only [Real.sinh_eq, Real.cosh_eq, Real.tanh_eq_sinh_div_cosh]
  field_simp
  ring

/-- For the temperature profile with a prescribed fraction ff > 0, the axial heat current in the via at x = 0 is ff·QQ. -/
theorem prescribed_split_via_current_at_entry (A1 A2 ss LL QQ ff : ℝ) (hA1 : 0 < A1) (hA2 : 0 < A2) (hss : 0 < ss) (hLL : 0 < LL)
    (hQQ : 0 < QQ) (hff : 0 < ff) :
    (-A1) * deriv (fun x ↦ (-QQ) * x / (A1 + A2) - (1 - A1 / (A1 + A2)) * (QQ * ss * (A1 + A2) * (ff - A1 / (A1 + A2)) / (A1 * A2) * sinh ((x - LL / 2) / ss) / cosh (LL / (2 * ss)))) 0 = ff * QQ := by
  have hder : HasDerivAt (fun x ↦ (-QQ) * x / (A1 + A2) - (1 - A1 / (A1 + A2)) * (QQ * ss * (A1 + A2) * (ff - A1 / (A1 + A2)) / (A1 * A2) * sinh ((x - LL / 2) / ss) / cosh (LL / (2 * ss)))) _ 0 :=
    (((hasDerivAt_id' _).const_mul (-QQ)).div_const (A1 + A2)).fun_sub ((((((hasDerivAt_id' _).sub_const (LL / 2)).div_const ss).sinh.const_mul (QQ * ss * (A1 + A2) * (ff - A1 / (A1 + A2)) / (A1 * A2))).div_const (cosh (LL / (2 * ss)))).const_mul (1 - A1 / (A1 + A2)))
  rw [hder.deriv]
  simp only [Real.sinh_eq, Real.cosh_eq, Real.tanh_eq_sinh_div_cosh]
  field_simp
  ring

/-- For the temperature profile with a prescribed fraction ff > 0, the axial heat current in the via at x = LL is ff·QQ. -/
theorem prescribed_split_via_current_at_exit (A1 A2 ss LL QQ ff : ℝ) (hA1 : 0 < A1) (hA2 : 0 < A2) (hss : 0 < ss) (hLL : 0 < LL)
    (hQQ : 0 < QQ) (hff : 0 < ff) :
    (-A1) * deriv (fun x ↦ (-QQ) * x / (A1 + A2) - (1 - A1 / (A1 + A2)) * (QQ * ss * (A1 + A2) * (ff - A1 / (A1 + A2)) / (A1 * A2) * sinh ((x - LL / 2) / ss) / cosh (LL / (2 * ss)))) LL = ff * QQ := by
  have hder : HasDerivAt (fun x ↦ (-QQ) * x / (A1 + A2) - (1 - A1 / (A1 + A2)) * (QQ * ss * (A1 + A2) * (ff - A1 / (A1 + A2)) / (A1 * A2) * sinh ((x - LL / 2) / ss) / cosh (LL / (2 * ss)))) _ LL :=
    (((hasDerivAt_id' _).const_mul (-QQ)).div_const (A1 + A2)).fun_sub ((((((hasDerivAt_id' _).sub_const (LL / 2)).div_const ss).sinh.const_mul (QQ * ss * (A1 + A2) * (ff - A1 / (A1 + A2)) / (A1 * A2))).div_const (cosh (LL / (2 * ss)))).const_mul (1 - A1 / (A1 + A2)))
  rw [hder.deriv]
  field_simp
  ring

/-- For ff > 0 and x > 0, the via and silicon temperatures weighted by ff and 1 − ff add up to Tbar − (ff − fs)·thf. -/
theorem split_weighted_temperature_from_mean_and_difference (x A1 A2 ss LL QQ ff As Tbar fs us thf T1f T2f Twt : ℝ) (hx : 0 < x) (hA1 : 0 < A1)
    (hA2 : 0 < A2) (hss : 0 < ss) (hLL : 0 < LL) (hQQ : 0 < QQ) (hff : 0 < ff)
    (eAs : As = A1 + A2) (eTbar : Tbar = (-QQ) * x / As) (efs : fs = A1 / As)
    (eus : us = LL / (2 * ss))
    (ethf : thf = QQ * ss * As * (ff - fs) / (A1 * A2) * sinh ((x - LL / 2) / ss) / cosh us)
    (eT1f : T1f = Tbar - (1 - fs) * thf) (eT2f : T2f = Tbar + fs * thf)
    (eTwt : Twt = ff * T1f + (1 - ff) * T2f) :
    Twt = Tbar - (ff - fs) * thf := by
  subst eTwt eT2f eT1f ethf eus efs eTbar eAs
  ring

/-- At ff = 0, where all heat is fed through the silicon, the formula R(ff) = LL/As + 2·ss·As·tanh(us)·(ff − fs)²/(A1·A2) equals Rws. -/
theorem resistance_formula_at_zero_via_fraction (A1 A2 ss LL As us Rws : ℝ) (hA1 : 0 < A1) (hA2 : 0 < A2) (hss : 0 < ss) (hLL : 0 < LL)
    (eAs : As = A1 + A2) (eus : us = LL / (2 * ss))
    (eRws : Rws = LL / As + 2 * ss * A1 * tanh us / (A2 * As)) :
    LL / (A1 + A2) + 2 * ss * (A1 + A2) * tanh (LL / (2 * ss)) * (0 - A1 / (A1 + A2)) ^ 2 / (A1 * A2) = Rws := by
  subst eRws eus eAs
  field_simp
  ring

/-- At ff = 1, where all heat is fed through the via, the formula for R(ff) equals LL/As + 2·ss·A2·tanh(us)/(A1·As). -/
theorem resistance_formula_at_full_via_fraction (A1 A2 ss LL As us : ℝ) (hA1 : 0 < A1) (hA2 : 0 < A2) (hss : 0 < ss) (hLL : 0 < LL)
    (eAs : As = A1 + A2) (eus : us = LL / (2 * ss)) :
    LL / (A1 + A2) + 2 * ss * (A1 + A2) * tanh (LL / (2 * ss)) * (1 - A1 / (A1 + A2)) ^ 2 / (A1 * A2) = LL / As + 2 * ss * A2 * tanh us / (A1 * As) := by
  subst eus eAs
  field_simp
  ring

/-- The excess resistance R(1) − LL/As for feeding through the via, divided by the excess Rws − LL/As for feeding through the silicon, is (A2/A1)². The latter excess is assumed nonzero. -/
theorem ratio_of_via_fed_to_silicon_fed_excess_resistance (A1 A2 ss LL As us Rws : ℝ) (hA1 : 0 < A1) (hA2 : 0 < A2) (hss : 0 < ss) (hLL : 0 < LL)
    (hne : Rws - LL / As ≠ 0) (eAs : As = A1 + A2) (eus : us = LL / (2 * ss))
    (eRws : Rws = LL / As + 2 * ss * A1 * tanh us / (A2 * As)) :
    (LL / (A1 + A2) + 2 * ss * (A1 + A2) * tanh (LL / (2 * ss)) * (1 - A1 / (A1 + A2)) ^ 2 / (A1 * A2) - LL / As) / (Rws - LL / As) = (A2 / A1) ^ 2 := by
  subst eRws eus eAs
  grind

end ThermalResistanceOfALinedCopper
